import Mathlib

/-!
# Critical composition of a liquid mixture with atoms of unequal size

Two liquids 1 and 2, whose atoms differ in size, mix without change of volume. In the Flory-Huggins model, with an interaction term proportional to the product of the two volume fractions, their miscibility gap closes at a consolute point. The atoms of liquids 1 and 2 occupy the volumes r1 and r2, both positive and measured in units of a fixed reference volume. The volume fraction of liquid 2 at the consolute point is phic, and that of liquid 1 is 1 − phic. The formula phic = √r1/(√r1 + √r2) is taken as a premise.
-/

open Real

namespace CriticalCompositionOfALiquidMixture

/-- At the consolute composition, the reciprocal of atomic volume times squared volume fraction has the same value for both liquids. -/
theorem inv_size_mul_sq_fraction_eq_at_consolute_point (r1 r2 phic : ℝ) (hr1 : 0 < r1) (hr2 : 0 < r2) (hne : r1 * (1 - phic) ^ 2 ≠ 0)
    (ephic : phic = √r1 / (√r1 + √r2)) :
    1 / (r1 * (1 - phic) ^ 2) = 1 / (r2 * phic ^ 2) := by
  subst ephic
  grind

/-- The derivative of the critical volume fraction of liquid 2 with respect to ln r2, at fixed r1, is minus one half of the product of the two critical volume fractions. -/
theorem critical_fraction_response_to_log_size (r1 r2 phic : ℝ) (hr1 : 0 < r1) (hr2 : 0 < r2) (ephic : phic = √r1 / (√r1 + √r2)) :
    r2 * deriv (fun r2 ↦ √r1 / (√r1 + √r2)) r2 = (-phic) * (1 - phic) / 2 := by
  subst ephic
  have hder : HasDerivAt (fun r2 ↦ √r1 / (√r1 + √r2)) _ r2 :=
    (hasDerivAt_const _ (√r1)).fun_div (((hasDerivAt_id' _).sqrt (by positivity)).const_add (√r1)) (by positivity)
  rw [hder.deriv]
  grind

end CriticalCompositionOfALiquidMixture
